import Mathlib

/-!
# Spin-torque write error: zero-current equilibrium and two pulses with a gap

Spin torque switches a macrospin with polar angle th from its easy axis, thermal stability factor d and Boltzmann density proportional to exp(−d·sin²(th)). In reduced time, the zero-current drift is −cos(th)·sin(th), and the diffusion constant, assumed current-independent, is 1/(2d).

Two pulses, each of reduced width pw, are separated by a zero-current gap of reduced duration gs. b1 and b2 are the first and second currents in units of the critical current, minus 1; X1 = exp(−2·b1·pw), X2 = exp(−2·b2·pw), X3 = exp(2·gs). B is 1 + 2∫exp(−2A(s))ds over the waveform, where A(s) integrates the reduced current minus 1 up to reduced time s. B0 is B without the gap. Assuming small-angle dynamics, a thermal start, a fixed failure cutoff and low error, the gap multiplies the write error rate by X3·B0/B.
-/

open Real

namespace SpinTorqueWriteErrorZeroCurrent

/-- At zero current, the polar probability flux of the Boltzmann density exp(−d·sin²(th)) vanishes: the drift −cos(th)·sin(th) times the density cancels the diffusive flux with diffusion constant 1/(2d). -/
theorem boltzmann_density_has_zero_polar_flux_at_zero_current (d th : ℝ) (hd : 0 < d) (hth : 0 < th) :
    (-cos th) * sin th * exp ((-d) * (sin th) ^ 2) - deriv (fun th ↦ exp ((-d) * (sin th) ^ 2)) th / (2 * d) = 0 := by
  have hder : HasDerivAt (fun th ↦ exp ((-d) * (sin th) ^ 2)) _ th :=
    (((hasDerivAt_id' _).sin.fun_pow 2).const_mul (-d)).exp
  rw [hder.deriv]
  field_simp
  ring

/-- With B and B0 given by their closed forms for two pulses above the critical current, the numerator of the ratio X3·B0/B exceeds its denominator by (X3 − 1)(1 − X1)(b1 + 1)/b1. -/
theorem gap_error_ratio_numerator_minus_denominator (b1 b2 pw gs X1 X2 X3 B B0 : ℝ) (hb1 : 0 < b1) (hb2 : 0 < b2) (hpw : 0 < pw)
    (hgs : 0 < gs) (eX1 : X1 = exp ((-2) * b1 * pw)) (eX2 : X2 = exp ((-2) * b2 * pw))
    (eX3 : X3 = exp (2 * gs))
    (eB : B = 1 + (1 - X1) / b1 + X1 * (X3 - 1) + X1 * X3 * (1 - X2) / b2)
    (eB0 : B0 = 1 + (1 - X1) / b1 + X1 * (1 - X2) / b2) :
    X3 * B0 - B = (X3 - 1) * (1 - X1) * (b1 + 1) / b1 := by
  subst eB0 eB eX3 eX2 eX1
  field_simp
  ring

end SpinTorqueWriteErrorZeroCurrent
